import Mathlib

/-!
# Potential dependence of metal–adsorbate charge-transfer thresholds

An adsorbate on a metal electrode can exchange an electron with the metal under light. The threshold for transfer from the metal to an empty adsorbate level E_a is E_a − E_F, where E_F is the Fermi energy. The threshold for transfer from a filled adsorbate level E_d to the metal is E_F − E_d. The model assumes that raising the electrode potential by U lowers E_F by eU (e > 0) and adsorbate levels by (1 − β)eU, with constant β > 0.

In the theorems, w is eU, the variable of differentiation, and q is β. Energies are measured from the vacuum level. At U = 0, g > 0 is the depth of E_F below vacuum (the work function) and x > 0 is that of the adsorbate level involved. Thus E_F is −g−w, and the adsorbate level is −x−(1−q)w.
-/

open Real

namespace PotentialDependenceOfMetalAdsorbateCharge

/-- The threshold E_a − E_F for electron transfer from the metal to an empty adsorbate level has derivative +β with respect to eU. -/
theorem metal_to_molecule_threshold_slope_eq_beta (w g q x : ℝ) (hg : 0 < g) (hq : 0 < q) (hx : 0 < x) :
    deriv (fun w ↦ (-x) - (1 - q) * w - ((-g) - w)) w = q := by
  have hder : HasDerivAt (fun w ↦ (-x) - (1 - q) * w - ((-g) - w)) _ w :=
    (((hasDerivAt_id' _).const_mul (1 - q)).const_sub (-x)).fun_sub ((hasDerivAt_id' _).const_sub (-g))
  rw [hder.deriv]
  ring

/-- The threshold E_F − E_d for electron transfer from a filled adsorbate level to the metal has derivative −β with respect to eU. -/
theorem molecule_to_metal_threshold_slope_eq_neg_beta (w g q x : ℝ) (hg : 0 < g) (hq : 0 < q) (hx : 0 < x) :
    deriv (fun w ↦ (-g) - w - ((-x) - (1 - q) * w)) w = -q := by
  have hder : HasDerivAt (fun w ↦ (-g) - w - ((-x) - (1 - q) * w)) _ w :=
    ((hasDerivAt_id' _).const_sub (-g)).fun_sub (((hasDerivAt_id' _).const_mul (1 - q)).const_sub (-x))
  rw [hder.deriv]
  ring

end PotentialDependenceOfMetalAdsorbateCharge
